import Mathlib

/-!
# Thermal etching of zinc oxide: equilibrium constant, gauge error and share of the driving force

In one etch cycle, HF turns ZnO into a ZnF₂ layer and water vapour (modification), and a second step turns the layer into gas. Gases are ideal and solids have unit activity.

For a reaction with temperature-independent standard enthalpy Hh and entropy Sh, Th is the temperature, Tz a reference temperature and rr the gas constant.

Oxide and layer coexist at two points, 0 and 1. There w0 and w1 are the water pressures and r0 and r1 the HF gauge readings, all divided by the standard pressure. The true HF pressure is (1 + ep) times the reading, so the equilibrium constant of modification at point 0 is w0/(r0(1 + ep))².

The driving forces, meaning the negative reaction Gibbs energies, are gm for modification and gc for the whole cycle. Their errors are independent, with variances vm and vc.
-/

open Real

namespace ThermalEtchingOfZincOxideEquilibrium

/-- The logarithm of the equilibrium constant, −Hh/(rr·Th) + Sh/rr, is a linear function of Tz/Th − 1. Its intercept is −(Hh − Tz·Sh)/(rr·Tz), and its slope is −Hh/(rr·Tz). -/
theorem log_equilibrium_constant_linear_in_inverse_temperature (Hh Sh Th Tz rr : ℝ) (hHh : 0 < Hh) (hSh : 0 < Sh) (hTh : 0 < Th) (hTz : 0 < Tz)
    (hrr : 0 < rr) :
    (-Hh) / (rr * Th) + Sh / rr = (-(Hh - Tz * Sh)) / (rr * Tz) - Hh / (rr * Tz) * (Tz / Th - 1) := by
  field_simp
  ring

/-- The derivative of the logarithm of the equilibrium constant of modification with respect to the gauge error ep is −2/(1 + ep). -/
theorem deriv_log_equilibrium_constant_wrt_gauge_error (ep w0 r0 : ℝ) (hep : 0 < ep) (hw0 : 0 < w0) (hr0 : 0 < r0) :
    deriv (fun ep ↦ log (w0 / (r0 * (1 + ep)) ^ 2)) ep = (-2) / (1 + ep) := by
  have hder : HasDerivAt (fun ep ↦ log (w0 / (r0 * (1 + ep)) ^ 2)) _ ep :=
    ((hasDerivAt_const _ w0).fun_div ((((hasDerivAt_id' _).const_add 1).const_mul r0).fun_pow 2) (by positivity)).log (by positivity)
  rw [hder.deriv]
  field_simp
  ring

/-- The difference between the logarithms of the equilibrium constants at two coexistence points has zero derivative with respect to their common gauge error ep. -/
theorem deriv_log_equilibrium_constant_difference_wrt_gauge_error_eq_zero (ep w0 r0 w1 r1 : ℝ) (hep : 0 < ep) (hw0 : 0 < w0) (hr0 : 0 < r0) (hw1 : 0 < w1)
    (hr1 : 0 < r1) :
    deriv (fun ep ↦ log (w1 / (r1 * (1 + ep)) ^ 2) - log (w0 / (r0 * (1 + ep)) ^ 2)) ep = 0 := by
  have hder : HasDerivAt (fun ep ↦ log (w1 / (r1 * (1 + ep)) ^ 2) - log (w0 / (r0 * (1 + ep)) ^ 2)) _ ep :=
    (((hasDerivAt_const _ w1).fun_div ((((hasDerivAt_id' _).const_add 1).const_mul r1).fun_pow 2) (by positivity)).log (by positivity)).fun_sub (((hasDerivAt_const _ w0).fun_div ((((hasDerivAt_id' _).const_add 1).const_mul r0).fun_pow 2) (by positivity)).log (by positivity))
  rw [hder.deriv]
  field_simp
  ring

/-- The first-order variance of the share gm/gc, formed from its squared partial derivatives and the variances vm and vc, equals (vm + (gm/gc)²·vc)/gc². -/
theorem first_order_variance_of_modification_share (vm vc gm gc : ℝ) (hvm : 0 < vm) (hvc : 0 < vc) (hgm : 0 < gm) (hgc : 0 < gc) :
    (deriv (fun gm ↦ gm / gc) gm) ^ 2 * vm + (deriv (fun gc ↦ gm / gc) gc) ^ 2 * vc = (vm + (gm / gc) ^ 2 * vc) / gc ^ 2 := by
  have hder1 : HasDerivAt (fun gm ↦ gm / gc) _ gm :=
    (hasDerivAt_id' _).div_const gc
  have hder2 : HasDerivAt (fun gc ↦ gm / gc) _ gc :=
    (hasDerivAt_const _ gm).fun_div (hasDerivAt_id' _) (by positivity)
  rw [hder1.deriv, hder2.deriv]
  ring

end ThermalEtchingOfZincOxideEquilibrium
